import Mathlib

/-!
# Charge decay of a conductor in ionised air

A positively charged conductor loses its charge to negative ions in air; all other conductors are grounded. Ions of uniform density n and mobility μ reach only part of its surface, and their space charge is neglected. The charge is q at time zero and qt at time t. The charge per unit potential is ca1 on the part reached by ions and cs1 on the sheltered part. c0 is the permittivity ε₀ and g = e·n·μ, with e the elementary charge.

The space charge is then included for a flat wafer facing a grounded mesh, with still air and a steady ion current between them. The mesh releases the ions at density n. The field strength is em at the mesh and ez at distance z from it, towards the wafer, and w = e·n/ε₀.
-/

open Real

namespace ChargeDecayOfAConductorIn

/-- The exponentially decaying charge has the time derivative −(g/c0)·qt, multiplied by the fraction ca1/(ca1 + cs1) of the charge that sits on the surface reached by ions. -/
theorem exponential_decay_satisfies_charge_rate_equation (q g c0 t ca1 cs1 qt : ℝ) (hq : 0 < q) (hg : 0 < g) (hc0 : 0 < c0) (ht : 0 < t)
    (hca1 : 0 < ca1) (hcs1 : 0 < cs1)
    (eqt : qt = q * exp ((-t) * g * ca1 / (c0 * (ca1 + cs1)))) :
    deriv (fun t ↦ q * exp ((-t) * g * ca1 / (c0 * (ca1 + cs1)))) t = (-(g / c0)) * ca1 * qt / (ca1 + cs1) := by
  subst eqt
  have hder : HasDerivAt (fun t ↦ q * exp ((-t) * g * ca1 / (c0 * (ca1 + cs1)))) _ t :=
    ((((hasDerivAt_id' _).fun_neg.mul_const g).mul_const ca1).div_const (c0 * (ca1 + cs1))).exp.const_mul q
  rw [hder.deriv]
  field_simp

/-- For the square-root field profile between mesh and wafer, the field strength times its derivative with respect to the distance from the mesh equals the constant w·em. -/
theorem field_profile_satisfies_space_charge_equation (z em w ez : ℝ) (hz : 0 < z) (hem : 0 < em) (hw : 0 < w)
    (eez : ez = √(em ^ 2 + 2 * w * em * z)) :
    ez * deriv (fun z ↦ √(em ^ 2 + 2 * w * em * z)) z = w * em := by
  subst eez
  have hder : HasDerivAt (fun z ↦ √(em ^ 2 + 2 * w * em * z)) _ z :=
    (((hasDerivAt_id' _).const_mul (2 * w * em)).const_add (em ^ 2)).sqrt (by positivity)
  rw [hder.deriv]
  field_simp

end ChargeDecayOfAConductorIn
